import Mathlib

/-!
# Error propagation for the critical exponents of a long-range ferromagnet

A ferromagnet in d dimensions has couplings J(r) ∝ r^(−d−σ), with range exponent 0 < σ < 2. At reduced temperature t > 0, the correlation length goes as t^(−ν) and the susceptibility as t^(−γ). The premises are scaling, η = 2 − σ for the correlation exponent, and hyperscaling with d < 2σ. They give σ = γ/ν and the critical isotherm exponent δ = (d + σ)/(d − σ). The exponents γ and ν are fitted to independent data, and their errors are propagated to first order.

In the first theorem, g is γ, n is ν, and ea and eb are the random standard errors u_γ and u_ν of these fitted exponents, excluding the error of the critical temperature. In the second, dd is the dimension d and s is σ.
-/

open Real

namespace ErrorPropagationForTheCriticalExponents

/-- For positive γ, ν, u_γ and u_ν, the first-order variance of σ = γ/ν, namely (∂σ/∂γ)² u_γ² + (∂σ/∂ν)² u_ν², equals (u_γ² + σ² u_ν²)/ν². -/
theorem propagated_variance_of_range_exponent (g n ea eb : ℝ) (hg : 0 < g) (hn : 0 < n) (hea : 0 < ea) (heb : 0 < eb) :
    (deriv (fun g ↦ g / n) g) ^ 2 * ea ^ 2 + (deriv (fun n ↦ g / n) n) ^ 2 * eb ^ 2 = (ea ^ 2 + (g / n) ^ 2 * eb ^ 2) / n ^ 2 := by
  have hder1 : HasDerivAt (fun g ↦ g / n) _ g :=
    (hasDerivAt_id' _).div_const n
  have hder2 : HasDerivAt (fun n ↦ g / n) _ n :=
    (hasDerivAt_const _ g).fun_div (hasDerivAt_id' _) (by positivity)
  rw [hder1.deriv, hder2.deriv]
  ring

/-- For positive d and σ with σ ≠ d, the derivative of δ = (d + σ)/(d − σ) with respect to σ at fixed d is 2d/(d − σ)². -/
theorem deriv_isotherm_exponent_wrt_range_exponent (dd s : ℝ) (hdd : 0 < dd) (hs : 0 < s) (hne : dd - s ≠ 0) (hne1 : (dd - s) ^ 2 ≠ 0) :
    deriv (fun s ↦ (dd + s) / (dd - s)) s = 2 * dd / (dd - s) ^ 2 := by
  have hder : HasDerivAt (fun s ↦ (dd + s) / (dd - s)) _ s :=
    ((hasDerivAt_id' _).const_add dd).fun_div ((hasDerivAt_id' _).const_sub dd) hne
  rw [hder.deriv]
  ring

end ErrorPropagationForTheCriticalExponents
